import Mathlib

/-!
# Coulomb factor in the prefactor of the static ionisation rate of a hydrogen-like ground state

An s electron with binding energy κ²/2 is ionised by a static field of strength F ≪ κ³ (atomic units). In the theorems, kap is κ and Fs is F, both positive. For a short-range potential the known rate is [C²F/(4κ)] exp[−2κ³/(3F)], where C is the asymptotic coefficient of the bound state. A Coulomb tail −Z/r, kept to first order in the action, multiplies the amplitude by (2κ³/F)^(n*), with n* = Z/κ. The rate, being quadratic in the amplitude, gains the square of this factor. For a hydrogen-like ground state κ = Z, n* = 1 and C = 2, so 2^2 in the theorems is C². Its known Landau–Lifshitz rate is (4κ⁵/F) exp[−2κ³/(3F)]. These rates and the amplitude factor are taken as given; the theorems concern the algebra of the prefactors of the common exponential.
-/

open Real

namespace CoulombFactorInThePrefactorOf

/-- The short-range prefactor C²F/(4κ) with C = 2, multiplied by only one power of the Coulomb amplitude factor 2κ³/F, equals the field-independent value 2κ². -/
theorem short_range_prefactor_times_unsquared_coulomb_factor (kap Fs : ℝ) (hkap : 0 < kap) (hFs : 0 < Fs) :
    2 ^ 2 * Fs / (4 * kap) * (2 * kap ^ 3 / Fs) = 2 * kap ^ 2 := by
  field_simp
  ring

/-- The short-range prefactor C²F/(4κ) with C = 2, multiplied by the square of the Coulomb amplitude factor 2κ³/F, equals the Landau–Lifshitz prefactor 4κ⁵/F. -/
theorem short_range_prefactor_times_squared_coulomb_factor_eq_landau_lifshitz (kap Fs : ℝ) (hkap : 0 < kap) (hFs : 0 < Fs) :
    2 ^ 2 * Fs / (4 * kap) * (2 * kap ^ 3 / Fs) ^ 2 = 4 * kap ^ 5 / Fs := by
  field_simp
  ring

end CoulombFactorInThePrefactorOf
